import Mathlib

/-!
# Creation and filling of electron traps in a stressed SiO₂–HfO₂ stack

An SiO₂–HfO₂ gate stack on silicon is trap-free at time t = 0. Stress creates neutral electron traps in the HfO₂ at a constant rate g per unit area. Each empty trap fills at a constant rate k, and traps neither emit nor anneal. The areal density n of filled traps at time t is taken as n = gt − (g/k)(1 − exp(−kt)), where gt is the areal density of all traps created; g, k and t are positive. The dimensionless time is x = kt, and f = x − 1 + exp(−x) is n in units of g/k. The symbol mloc stands for x(1 − exp(−x))/f, the local log–log slope of f against x. Derivatives with respect to t or g hold the other variables among t, g and k fixed.
-/

open Real

namespace CreationAndFillingOfElectronTraps

/-- The filled-trap density n = gt − (g/k)(1 − exp(−kt)) satisfies dn/dt = k(gt − n): it grows at k times the density of empty traps. -/
theorem filled_density_satisfies_rate_equation (t g k n : ℝ) (ht : 0 < t) (hg : 0 < g) (hk : 0 < k)
    (en : n = g * t - g / k * (1 - exp ((-k) * t))) :
    deriv (fun t ↦ g * t - g / k * (1 - exp ((-k) * t))) t = k * (g * t - n) := by
  subst en
  have hder : HasDerivAt (fun t ↦ g * t - g / k * (1 - exp ((-k) * t))) _ t :=
    ((hasDerivAt_id' _).const_mul g).fun_sub ((((hasDerivAt_id' _).const_mul (-k)).exp.const_sub 1).const_mul (g / k))
  rw [hder.deriv]
  field_simp
  ring

/-- The expression for the filled-trap density is zero at t = 0. -/
theorem filled_density_vanishes_initially (g k : ℝ) (hg : 0 < g) (hk : 0 < k) :
    g * 0 - g / k * (1 - exp ((-k) * 0)) = 0 := by
  norm_num

/-- The filled-trap density equals g/k times kt − 1 + exp(−kt), a function of the dimensionless time kt alone. -/
theorem filled_density_scaling_form (t g k n : ℝ) (ht : 0 < t) (hg : 0 < g) (hk : 0 < k)
    (en : n = g * t - g / k * (1 - exp ((-k) * t))) :
    g / k * (k * t - 1 + exp (-(k * t))) = n := by
  subst en
  field_simp
  ring

/-- The filled-trap density is the sum of g(t − 1/k), the linear creation law delayed by 1/k, and the decaying term (g/k)exp(−kt). -/
theorem filled_density_eq_delayed_creation_plus_exponential (t g k n : ℝ) (ht : 0 < t) (hg : 0 < g) (hk : 0 < k)
    (en : n = g * t - g / k * (1 - exp ((-k) * t))) :
    n = g * (t - 1 / k) + g / k * exp ((-k) * t) := by
  subst en
  ring

/-- For x > 0 and f ≠ 0, the log–log slope x(df/dx)/f of the scaled density f = x − 1 + exp(−x) equals mloc = x(1 − exp(−x))/f. -/
theorem log_log_slope_of_scaled_density (x f mloc : ℝ) (hx : 0 < x) (hne : f ≠ 0) (ef : f = x - 1 + exp (-x))
    (emloc : mloc = x * (1 - exp (-x)) / f) :
    x * deriv (fun x ↦ x - 1 + exp (-x)) x / f = mloc := by
  subst emloc ef
  have hder : HasDerivAt (fun x ↦ x - 1 + exp (-x)) _ x :=
    ((hasDerivAt_id' _).sub_const 1).fun_add (hasDerivAt_id' _).fun_neg.exp
  rw [hder.deriv]
  ring

/-- The ratio of g ∂n/∂g to t ∂n/∂t equals the reciprocal of the log–log slope kt(1 − exp(−kt))/(kt − 1 + exp(−kt)), provided the denominators are nonzero. -/
theorem creation_rate_to_time_sensitivity_ratio_eq_inverse_slope (t g k : ℝ) (ht : 0 < t) (hg : 0 < g) (hk : 0 < k)
    (hne : t * deriv (fun t ↦ g * t - g / k * (1 - exp ((-k) * t))) t ≠ 0)
    (hne1 : k * t * (1 - exp (-(k * t))) / (k * t - 1 + exp (-(k * t))) ≠ 0)
    (hne2 : k * t - 1 + exp (-(k * t)) ≠ 0) :
    g * deriv (fun g ↦ g * t - g / k * (1 - exp ((-k) * t))) g / (t * deriv (fun t ↦ g * t - g / k * (1 - exp ((-k) * t))) t) = 1 / (k * t * (1 - exp (-(k * t))) / (k * t - 1 + exp (-(k * t)))) := by
  have hder1 : HasDerivAt (fun g ↦ g * t - g / k * (1 - exp ((-k) * t))) _ g :=
    ((hasDerivAt_id' _).mul_const t).fun_sub (((hasDerivAt_id' _).div_const k).mul_const (1 - exp ((-k) * t)))
  have hder2 : HasDerivAt (fun t ↦ g * t - g / k * (1 - exp ((-k) * t))) _ t :=
    ((hasDerivAt_id' _).const_mul g).fun_sub ((((hasDerivAt_id' _).const_mul (-k)).exp.const_sub 1).const_mul (g / k))
  rw [hder1.deriv, hder2.deriv]
  field_simp
  ring

end CreationAndFillingOfElectronTraps
